import Mathlib

/-!
# Trap recombination and depletion field at an emitter-base junction

Interface traps at the emitter-base junction of an npn transistor exchange electrons and holes with the semiconductor. The carriers are nondegenerate. The traps lie at the intrinsic level, have degeneracy factor one, and capture both carriers with the same cross-section σ and thermal velocity v_th. The electron density is n, the hole density p and the intrinsic density m. In steady state the fraction of traps holding an electron is (n + m)/(n + p + 2m). Rates are per trap and divided by σ·v_th.

The p side of the junction is uniformly doped and treated in the depletion approximation. Here y is the distance from the edge of the neutral p region, and N is the elementary charge times the acceptor density, divided by the permittivity. The potential relative to the neutral p region is N·y²/2, and the field magnitude is its derivative with respect to y.
-/

open Real

namespace TrapRecombinationAndDepletionFieldAt

/-- At the steady-state trap occupancy, electron capture minus electron emission equals (np − m²)/(n + p + 2m), in units of σ·v_th per trap. -/
theorem net_electron_capture_rate_eq (n p m : ℝ) (hn : 0 < n) (hp : 0 < p) (hm : 0 < m) :
    n * (1 - (n + m) / (n + p + 2 * m)) - m * (n + m) / (n + p + 2 * m) = (n * p - m ^ 2) / (n + p + 2 * m) := by
  field_simp
  ring

/-- At the steady-state trap occupancy, hole capture minus hole emission equals (np − m²)/(n + p + 2m), in units of σ·v_th per trap. -/
theorem net_hole_capture_rate_eq (n p m : ℝ) (hn : 0 < n) (hp : 0 < p) (hm : 0 < m) :
    p * (n + m) / (n + p + 2 * m) - m * (1 - (n + m) / (n + p + 2 * m)) = (n * p - m ^ 2) / (n + p + 2 * m) := by
  field_simp
  ring

/-- For the potential N·y²/2 in the depleted p region, the square of the field equals 2N times the potential at the same point. -/
theorem depletion_field_sq_eq_two_mul_potential (y N : ℝ) (hy : 0 < y) (hN : 0 < N) :
    (deriv (fun y ↦ N * y ^ 2 / 2) y) ^ 2 = 2 * N * (N * y ^ 2 / 2) := by
  have hder : HasDerivAt (fun y ↦ N * y ^ 2 / 2) _ y :=
    (((hasDerivAt_id' _).fun_pow 2).const_mul N).div_const 2
  rw [hder.deriv]
  ring

end TrapRecombinationAndDepletionFieldAt
